import Mathlib

/-!
# Onset of moderate inversion and acceptor ionisation in a p-type body

A gate and an insulator lie on a uniformly doped p-type semiconductor; an n-type region contacts the surface electrons. Carriers obey Boltzmann statistics with flat quasi-Fermi levels. Moderate inversion begins when the surface electron density equals the hole density p₀ of the neutral body. In the depletion approximation, the gate-to-body voltage there, measured from flat band, is 2f + v + g√(2f + v). The Fermi potential is f = (kT/q) ln(p₀/nᵢ), with intrinsic density nᵢ; v is the contact-to-body voltage; g = √(2qεN)/C, with body permittivity ε, acceptor density N and insulator capacitance per area C. The potential relative to the neutral body is u in units of kT/q, so the hole density is p = p₀e⁻ᵘ. The ionised fraction of acceptors is 1/(1 + p/K), where K is the hole density at which half are ionised; a = p₀/K.
-/

open Real

namespace OnsetOfModerateInversionAndAcceptor

/-- The gate voltage at which moderate inversion begins, measured from flat band, rises with the contact voltage v at the rate 1 + g/(2√(2f + v)). -/
theorem deriv_moderate_inversion_gate_voltage (g f v : ℝ) (hg : 0 < g) (hf : 0 < f) (hv : 0 < v) :
    deriv (fun v ↦ 2 * f + v + g * √(2 * f + v)) v = 1 + g / (2 * √(2 * f + v)) := by
  have hder : HasDerivAt (fun v ↦ 2 * f + v + g * √(2 * f + v)) _ v :=
    ((hasDerivAt_id' _).const_add (2 * f)).fun_add ((((hasDerivAt_id' _).const_add (2 * f)).sqrt (by positivity)).const_mul g)
  rw [hder.deriv]
  ring

/-- The derivative of ln((eᵘ + a)/(1 + a)) with respect to the reduced potential u is the ionised fraction of the acceptors, 1/(1 + a e⁻ᵘ). -/
theorem deriv_log_eq_ionised_acceptor_fraction (u a : ℝ) (hu : 0 < u) (ha : 0 < a) :
    deriv (fun u ↦ log ((exp u + a) / (1 + a))) u = 1 / (1 + a * exp (-u)) := by
  have hder : HasDerivAt (fun u ↦ log ((exp u + a) / (1 + a))) _ u :=
    (((hasDerivAt_id' _).exp.add_const a).div_const (1 + a)).log (by positivity)
  rw [hder.deriv]
  simp only [Real.exp_add, Real.exp_sub, Real.exp_neg]
  field_simp

end OnsetOfModerateInversionAndAcceptor
